import Mathlib

/-!
# Thermal spikes and the sputtering yield of clusters

Heat Fl per unit depth is released at time zero on a straight line normal to the surface of a cold target. It spreads without loss, with constant thermal diffusivity Df, number density nd and heat content 3kT per atom. Th is the thermal energy kT at distance r from the line and time t. The surface emits atoms with a flux Φ₀·exp(−Us/kT), where Φ₀ is constant and Us is the emission barrier.

For cluster impacts, n is the number of equal atoms in the cluster, and f is the energy that each deposits per unit depth, the same as for a single atom at equal speed. The deposits overlap fully and add up. A total deposit F per unit depth sputters a·F + b·F² atoms per impact, with the linear coefficient a and the spike coefficient b. In the scaling of the temperature field, n is the factor on the heat.
-/

open Real

namespace ThermalSpikesAndTheSputteringYield

/-- With n times the heat per unit depth, the thermal energy at distance √n·r and time n·t is the same as it is for the original heat at distance r and time t. -/
theorem thermal_energy_unchanged_under_spike_scaling (r t n Fl nd Df Th : ℝ) (hr : 0 < r) (ht : 0 < t) (hn : 0 < n) (hFl : 0 < Fl)
    (hnd : 0 < nd) (hDf : 0 < Df)
    (eTh : Th = Fl / (12 * π * nd * Df * t) * exp ((-r ^ 2) / (4 * Df * t))) :
    n * Fl / (12 * π * nd * Df * (n * t)) * exp ((-(√n * r) ^ 2) / (4 * Df * (n * t))) = Th := by
  subst eTh
  grind

/-- The spike yield divided by Φ₀, written as 2π·Df·τ² with the time τ = Fl/(12π·nd·Df·Us) at which the axis has cooled to kT = Us, equals Fl²/(72π·nd²·Df·Us²). -/
theorem spike_yield_over_flux_prefactor_eq_quadratic_in_heat (Fl nd Df Us : ℝ) (hFl : 0 < Fl) (hnd : 0 < nd) (hDf : 0 < Df) (hUs : 0 < Us) :
    2 * π * Df * (Fl / (12 * π * nd * Df * Us)) ^ 2 = Fl ^ 2 / (72 * π * nd ^ 2 * Df * Us ^ 2) := by
  field_simp
  ring

/-- The sputtering yield per atom of the cluster, divided by the yield of a single atom, is (a + n·b·f)/(a + b·f). -/
theorem enhancement_per_atom_of_linear_plus_quadratic_yield (n a b f : ℝ) (hn : 0 < n) (ha : 0 < a) (hb : 0 < b) (hf : 0 < f) :
    (a * n * f + b * (n * f) ^ 2) / n / (a * f + b * f ^ 2) = (a + n * b * f) / (a + b * f) := by
  field_simp

/-- The enhancement per atom equals 1 plus (n − 1) times b·f/(a + b·f), the share of the spike term in the single-atom yield. -/
theorem enhancement_eq_one_add_spike_share_term (n a b f : ℝ) (hn : 0 < n) (ha : 0 < a) (hb : 0 < b) (hf : 0 < f) :
    (a + n * b * f) / (a + b * f) = 1 + (n - 1) * b * f / (a + b * f) := by
  field_simp
  ring

end ThermalSpikesAndTheSputteringYield
